import Mathlib

/-!
# Oxidation of silicon nitride: sensitivities of the inferred N₂ permeability and interface pressure

Initially oxide-free silicon nitride oxidises in pure O₂: Si₃N₄ + 3 O₂ → 3 SiO₂ + 2 N₂. Both gases permeate the oxide as molecules, with constant permeabilities and quasi-steady fluxes. The O₂ pressure vanishes at the nitride interface, the N₂ pressure at the outer surface. All N₂ formed enters the oxide and obeys Henry's law; its storage is neglected in the flux balance.

X is the oxide thickness, C the number of SiO₂ units per oxide volume, G the Henry solubility of N₂ (molecules per volume and pressure), H the number of dissolved N₂ molecules per area, and T the oxidation time; all are positive. The model gives the N₂ interface pressure 2H/(GX) and the N₂ permeability CGX³/(6HT). Taking these formulas as given, the theorems compute the logarithmic derivatives that carry relative errors in the measured X and H into the results, to first order.
-/

open Real

namespace OxidationOfSiliconNitrideSensitivitiesOf

/-- The logarithmic derivative of the inferred N₂ permeability CGX³/(6HT) with respect to the oxide thickness, X · ∂ ln(CGX³/(6HT))/∂X, equals 3 at fixed C, G, H and T. -/
theorem nitrogen_permeability_log_sensitivity_to_thickness_eq_three (X C G H T : ℝ) (hX : 0 < X) (hC : 0 < C) (hG : 0 < G) (hH : 0 < H) (hT : 0 < T) :
    X * deriv (fun X ↦ log (C * G * X ^ 3 / (6 * H * T))) X = 3 := by
  have hder : HasDerivAt (fun X ↦ log (C * G * X ^ 3 / (6 * H * T))) _ X :=
    ((((hasDerivAt_id' _).fun_pow 3).const_mul (C * G)).div_const (6 * H * T)).log (by positivity)
  rw [hder.deriv]
  field_simp
  ring

/-- The logarithmic derivative of the inferred N₂ permeability with respect to the dissolved N₂ per area, H · ∂ ln(CGX³/(6HT))/∂H, equals −1 at fixed X, C, G and T. -/
theorem nitrogen_permeability_log_sensitivity_to_dissolved_nitrogen_eq_neg_one (X C G H T : ℝ) (hX : 0 < X) (hC : 0 < C) (hG : 0 < G) (hH : 0 < H) (hT : 0 < T) :
    H * deriv (fun H ↦ log (C * G * X ^ 3 / (6 * H * T))) H = -1 := by
  have hder : HasDerivAt (fun H ↦ log (C * G * X ^ 3 / (6 * H * T))) _ H :=
    ((hasDerivAt_const _ (C * G * X ^ 3)).fun_div (((hasDerivAt_id' _).const_mul 6).mul_const T) (by positivity)).log (by positivity)
  rw [hder.deriv]
  field_simp
  ring

/-- The logarithmic derivative of the inferred N₂ interface pressure 2H/(GX) with respect to the oxide thickness, X · ∂ ln(2H/(GX))/∂X, equals −1 at fixed G and H. -/
theorem interface_pressure_log_sensitivity_to_thickness_eq_neg_one (X G H : ℝ) (hX : 0 < X) (hG : 0 < G) (hH : 0 < H) :
    X * deriv (fun X ↦ log (2 * H / (G * X))) X = -1 := by
  have hder : HasDerivAt (fun X ↦ log (2 * H / (G * X))) _ X :=
    ((hasDerivAt_const _ (2 * H)).fun_div ((hasDerivAt_id' _).const_mul G) (by positivity)).log (by positivity)
  rw [hder.deriv]
  field_simp
  ring

end OxidationOfSiliconNitrideSensitivitiesOf
